import Mathlib

/-!
# Capillary filling of the gap between a die and an interposer

A liquid underfill is drawn by capillarity into the gap between two flat, parallel plates, the die and the interposer. The liquid is incompressible and Newtonian and does not slip at the plates. The inlet and the gas ahead of the front are at the same pressure, and the front starts at the inlet edge. Gravity, inertia, the viscous resistance of the gas and extra pressure losses at the inlet and meniscus are neglected. The height of the gap is h, and z is the height above the lower plate. The viscosity of the liquid is mu, its density rho and its surface tension sg. The contact angle th, measured through the liquid, is below 90° and equal on both plates. G is the pressure drop per unit length along the flow, −∂p/∂x.
-/

open Real

namespace CapillaryFillingOfTheGapBetween

/-- The velocity G z (h − z)/(2 mu), taken at the midplane z = h/2, is 3/2 times the mean velocity G h²/(12 mu). -/
theorem midplane_velocity_eq_three_halves_mean_velocity (h mu G : ℝ) (hh : 0 < h) (hmu : 0 < mu) (hG : 0 < G) :
    G * (h / 2) * (h - h / 2) / (2 * mu) = 3 / 2 * G * h ^ 2 / (12 * mu) := by
  ring

/-- At the time t = 3 mu h/(sg cos th), when the front has advanced by one gap height, the ratio rho h²/(24 mu t) of the acceleration term to the viscous term equals rho h sg cos th/(72 mu²). -/
theorem inertial_to_viscous_ratio_at_one_gap_height (h mu sg rho th : ℝ) (hh : 0 < h) (hmu : 0 < mu) (hsg : 0 < sg) (hrho : 0 < rho)
    (hth : 0 < th) (hne : 24 * mu * (3 * mu * h / (sg * cos th)) ≠ 0)
    (hne1 : sg * cos th ≠ 0) :
    rho * h ^ 2 / (24 * mu * (3 * mu * h / (sg * cos th))) = rho * h * sg * cos th / (72 * mu ^ 2) := by
  field_simp
  ring

end CapillaryFillingOfTheGapBetween
